import Mathlib

/-!
# Racah's parameters E⁰, …, E³ and the reduced Slater integrals of fᴺ configurations

N electrons in an f shell share one radial function and repel by the non-relativistic Coulomb force; other configurations are neglected. With the radial Slater integrals Fᵏ, the symbols f0, f2, f4, f6 denote the reduced integrals F₀ = F⁰, F₂ = F²/15², F₄ = F⁴/33², F₆ = (5/429)²F⁶, assumed positive. The symbols p0, p1, p2, p3 denote Racah's parameters E⁰, E¹, E², E³ (superscripts on E and F are indices), whose formulas are hypotheses:

E⁰ = F₀ − 10F₂ − 33F₄ − 286F₆,
E¹ = (70F₂ + 231F₄ + 2002F₆)/9,
E² = (F₂ − 3F₄ + 7F₆)/9,
E³ = (5F₂ + 6F₄ − 91F₆)/3.

The theorems check the algebra of matching Racah's form of the repulsion, Σₖ eₖEᵏ with his operators eₖ, to its multipole expansion in ranks 0, 2, 4, 6.
-/

open Real

namespace RacahSParametersEEAnd

/-- Racah's parameters satisfy E⁰ + (9/7)E¹ = F₀. -/
theorem rank_zero_coefficient_from_racah_parameters (f0 f2 f4 f6 p0 p1 : ℝ) (hf0 : 0 < f0) (hf2 : 0 < f2) (hf4 : 0 < f4) (hf6 : 0 < f6)
    (ep0 : p0 = f0 - 10 * f2 - 33 * f4 - 286 * f6)
    (ep1 : p1 = (70 * f2 + 231 * f4 + 2002 * f6) / 9) :
    p0 + 9 * p1 / 7 = f0 := by
  subst ep1 ep0
  ring

/-- The combination 2E¹ + 286E² + 22E³ of Racah's parameters equals 84F₂. -/
theorem rank_two_coefficient_from_racah_parameters (f2 f4 f6 p1 p2 p3 : ℝ) (hf2 : 0 < f2) (hf4 : 0 < f4) (hf6 : 0 < f6)
    (ep1 : p1 = (70 * f2 + 231 * f4 + 2002 * f6) / 9) (ep2 : p2 = (f2 - 3 * f4 + 7 * f6) / 9)
    (ep3 : p3 = (5 * f2 + 6 * f4 - 91 * f6) / 3) :
    2 * p1 + 286 * p2 + 22 * p3 = 84 * f2 := by
  subst ep3 ep2 ep1
  ring

/-- The combination 2E¹ − 260E² + 8E³ of Racah's parameters equals 154F₄. -/
theorem rank_four_coefficient_from_racah_parameters (f2 f4 f6 p1 p2 p3 : ℝ) (hf2 : 0 < f2) (hf4 : 0 < f4) (hf6 : 0 < f6)
    (ep1 : p1 = (70 * f2 + 231 * f4 + 2002 * f6) / 9) (ep2 : p2 = (f2 - 3 * f4 + 7 * f6) / 9)
    (ep3 : p3 = (5 * f2 + 6 * f4 - 91 * f6) / 3) :
    2 * p1 - 260 * p2 + 8 * p3 = 154 * f4 := by
  subst ep3 ep2 ep1
  ring

/-- The combination 2E¹ + 70E² − 14E³ of Racah's parameters equals 924F₆. -/
theorem rank_six_coefficient_from_racah_parameters (f2 f4 f6 p1 p2 p3 : ℝ) (hf2 : 0 < f2) (hf4 : 0 < f4) (hf6 : 0 < f6)
    (ep1 : p1 = (70 * f2 + 231 * f4 + 2002 * f6) / 9) (ep2 : p2 = (f2 - 3 * f4 + 7 * f6) / 9)
    (ep3 : p3 = (5 * f2 + 6 * f4 - 91 * f6) / 3) :
    2 * p1 + 70 * p2 - 14 * p3 = 924 * f6 := by
  subst ep3 ep2 ep1
  ring

/-- Racah's parameter E¹ equals 7/9 of the combination 10F₂ + 33F₄ + 286F₆ of reduced Slater integrals. -/
theorem racah_parameter_one_factored_form (f2 f4 f6 p1 : ℝ) (hf2 : 0 < f2) (hf4 : 0 < f4) (hf6 : 0 < f6)
    (ep1 : p1 = (70 * f2 + 231 * f4 + 2002 * f6) / 9) :
    7 * (10 * f2 + 33 * f4 + 286 * f6) / 9 = p1 := by
  subst ep1
  ring

end RacahSParametersEEAnd
